import Mathlib

/-!
# B-site polarisability in a cubic perovskite of coupled point dipoles

In a cubic perovskite ABO₃, every ion is an isotropic point dipole driven by its local field. The dipoles repeat in every cell, and the macroscopic field E and polarisation P point along z. In Gaussian units, xa, X and xo are the polarisabilities of A, B and each oxygen, divided by the cell volume. The ratio k = P/F refers to F = E + (4π/3)P.

The numbers s and t are the sums of (3Z² − r²)/r⁵ over sublattices offset by (0,0,½) and (0,½,½), with lengths in cell edges and the summation sphere growing to infinity.

The coupled dipoles give k = xa + X + 3xo + 3w²/(2G), with w = sX − 2t·xa + 2t·xo and G = 1/xo + 2t − (3/2)(s²X + 4t²xa) − 2t²xo. At X = 0, w is w0, G is G0 and xa + X + 3xo is sig0. N0 is the denominator of the formula for X.
-/

open Real

namespace BSitePolarisabilityInACubic

/-- With X = (2G0(k − sig0) − 3w0²)/N0, the coupled-dipole expression for P/F equals the prescribed value k, provided that G and N0 are nonzero. -/
theorem b_site_polarisability_yields_prescribed_k (s t xa xo k G0 sig0 w0 N0 X : ℝ) (hs : 0 < s) (ht : 0 < t) (hxa : 0 < xa) (hxo : 0 < xo)
    (hk : 0 < k) (hne : N0 ≠ 0)
    (hne1 : 2 * (1 / xo + 2 * t - 3 / 2 * (s ^ 2 * X + 4 * t ^ 2 * xa) - 2 * t ^ 2 * xo) ≠ 0)
    (eG0 : G0 = 1 / xo + 2 * t - 6 * t ^ 2 * xa - 2 * t ^ 2 * xo)
    (esig0 : sig0 = xa + 3 * xo) (ew0 : w0 = 2 * t * (xo - xa))
    (eN0 : N0 = 2 * G0 + 3 * s ^ 2 * (k - sig0) + 6 * s * w0)
    (eX : X = (2 * G0 * (k - sig0) - 3 * w0 ^ 2) / N0) :
    xa + X + 3 * xo + 3 * (s * X - 2 * t * xa + 2 * t * xo) ^ 2 / (2 * (1 / xo + 2 * t - 3 / 2 * (s ^ 2 * X + 4 * t ^ 2 * xa) - 2 * t ^ 2 * xo)) = k := by
  subst eX eN0 ew0 esig0 eG0
  grind

/-- For the B-site polarisability per cell volume X that belongs to k, G equals (2G0 + 3s·w0)²/(2N0), provided that N0 is nonzero. -/
theorem g_eq_square_div_two_n0 (s t xa xo k G0 sig0 w0 N0 X : ℝ) (hs : 0 < s) (ht : 0 < t) (hxa : 0 < xa) (hxo : 0 < xo)
    (hk : 0 < k) (hne : N0 ≠ 0) (hne1 : 2 * N0 ≠ 0)
    (eG0 : G0 = 1 / xo + 2 * t - 6 * t ^ 2 * xa - 2 * t ^ 2 * xo)
    (esig0 : sig0 = xa + 3 * xo) (ew0 : w0 = 2 * t * (xo - xa))
    (eN0 : N0 = 2 * G0 + 3 * s ^ 2 * (k - sig0) + 6 * s * w0)
    (eX : X = (2 * G0 * (k - sig0) - 3 * w0 ^ 2) / N0) :
    1 / xo + 2 * t - 3 / 2 * (s ^ 2 * X + 4 * t ^ 2 * xa) - 2 * t ^ 2 * xo = (2 * G0 + 3 * s * w0) ^ 2 / (2 * N0) := by
  subst eX eN0 ew0 esig0 eG0
  grind

/-- The derivative of the B-site polarisability per cell volume X with respect to k, at fixed s, t, xa and xo, is (2G0 + 3s·w0)²/N0², provided that N0 is nonzero. -/
theorem deriv_b_site_polarisability_wrt_k (s t xa xo k G0 sig0 w0 N0 : ℝ) (hs : 0 < s) (ht : 0 < t) (hxa : 0 < xa) (hxo : 0 < xo)
    (hk : 0 < k)
    (hne : 2 * (1 / xo + 2 * t - 6 * t ^ 2 * xa - 2 * t ^ 2 * xo) + 3 * s ^ 2 * (k - (xa + 3 * xo)) + 6 * s * (2 * t * (xo - xa)) ≠ 0)
    (hne1 : N0 ^ 2 ≠ 0) (eG0 : G0 = 1 / xo + 2 * t - 6 * t ^ 2 * xa - 2 * t ^ 2 * xo)
    (esig0 : sig0 = xa + 3 * xo) (ew0 : w0 = 2 * t * (xo - xa))
    (eN0 : N0 = 2 * G0 + 3 * s ^ 2 * (k - sig0) + 6 * s * w0) :
    deriv (fun k ↦ (2 * (1 / xo + 2 * t - 6 * t ^ 2 * xa - 2 * t ^ 2 * xo) * (k - (xa + 3 * xo)) - 3 * (2 * t * (xo - xa)) ^ 2) / (2 * (1 / xo + 2 * t - 6 * t ^ 2 * xa - 2 * t ^ 2 * xo) + 3 * s ^ 2 * (k - (xa + 3 * xo)) + 6 * s * (2 * t * (xo - xa)))) k = (2 * G0 + 3 * s * w0) ^ 2 / N0 ^ 2 := by
  subst eN0 ew0 esig0 eG0
  have hder : HasDerivAt (fun k ↦ (2 * (1 / xo + 2 * t - 6 * t ^ 2 * xa - 2 * t ^ 2 * xo) * (k - (xa + 3 * xo)) - 3 * (2 * t * (xo - xa)) ^ 2) / (2 * (1 / xo + 2 * t - 6 * t ^ 2 * xa - 2 * t ^ 2 * xo) + 3 * s ^ 2 * (k - (xa + 3 * xo)) + 6 * s * (2 * t * (xo - xa)))) _ k :=
    ((((hasDerivAt_id' _).sub_const (xa + 3 * xo)).const_mul (2 * (1 / xo + 2 * t - 6 * t ^ 2 * xa - 2 * t ^ 2 * xo))).sub_const (3 * (2 * t * (xo - xa)) ^ 2)).fun_div (((((hasDerivAt_id' _).sub_const (xa + 3 * xo)).const_mul (3 * s ^ 2)).const_add (2 * (1 / xo + 2 * t - 6 * t ^ 2 * xa - 2 * t ^ 2 * xo))).add_const (6 * s * (2 * t * (xo - xa)))) hne
  rw [hder.deriv]
  ring

end BSitePolarisabilityInACubic
